import Mathlib

/-!
# Bound-electron g factor: algebraic steps and the Dirac–Coulomb 2s state

A Dirac electron (ħ=c=1) with mass ms and total energy Es is bound in a central potential energy Vs. At radius r its large and small radial functions Gs, Fs, with Dirac quantum number kap, obey

dGs/dr = −kap·Gs/r + (Es−Vs+ms)·Fs,
dFs/dr = kap·Fs/r − (Es−Vs−ms)·Gs.

Its g factor is taken as given:

g = kap·(2·kap·bt−1)/(2(kap²−1/4)),

where bt is the expectation value of the Dirac matrix β, equal to ∂Es/∂ms at fixed potential.

For the 2s state (kap = −1) of a point nucleus, Vs = −Zα/r, put gv = √(1−(Zα)²), Nv = √(2(1+gv)), x = 2Zα·ms·r/Nv and y = x/(Nv−1). Then Es = ms·Nv/2 and

Gs = C·√(2+Nv)·x^gv·exp(−x/2)·Pb,
Fs = −C·√(2−Nv)·x^gv·exp(−x/2)·Qb,

with a normalisation constant C and the polynomial factors Pb = Nv−y and Qb = Nv+2−y.
-/

open Real

namespace BoundElectronGFactorAlgebraicSteps

/-- With the derivatives replaced by the right-hand sides of the radial equations, Gs·dGs/dr + Fs·dFs/dr equals 2·ms·Gs·Fs − kap·(Gs² − Fs²)/r, which contains neither the energy nor the potential. This is stated for positive values of all the quantities, including kap. -/
theorem energy_and_potential_cancel_in_density_derivative (r ms Gs Fs Es Vs kap : ℝ) (hr : 0 < r) (hms : 0 < ms) (hGs : 0 < Gs) (hFs : 0 < Fs)
    (hEs : 0 < Es) (hVs : 0 < Vs) (hkap : 0 < kap) :
    Gs * ((-kap) * Gs / r + (Es - Vs + ms) * Fs) + Fs * (kap * Fs / r - (Es - Vs - ms) * Gs) = 2 * ms * Gs * Fs - kap * (Gs ^ 2 - Fs ^ 2) / r := by
  ring

/-- For positive kap with kap² ≠ 1/4, the expression for g at ⟨β⟩ = 1, the value for a vanishing small component, equals the Landé factor 2·kap/(2·kap + 1). -/
theorem g_formula_at_beta_one_is_lande_factor (kap : ℝ) (hkap : 0 < kap) (hne : 2 * (kap ^ 2 - 1 / 4) ≠ 0) :
    kap * (2 * kap - 1) / (2 * (kap ^ 2 - 1 / 4)) = 2 * kap / (2 * kap + 1) := by
  grind

/-- For s states (kap = −1) with positive bt, the expression for g reduces to (2/3)(1 + 2·bt). -/
theorem g_formula_for_s_states (bt : ℝ) (hbt : 0 < bt) (hne : 2 * ((-1) ^ 2 - 1 / 4) ≠ 0) :
    (-1) * (2 * (-1) * bt - 1) / (2 * ((-1) ^ 2 - 1 / 4)) = 2 / 3 * (1 + 2 * bt) := by
  ring

/-- For x > 0, positive Nv ≠ 1 and gv = Nv²/2 − 1, the 2s polynomial factors satisfy dPb/dx + ((gv − 1)/x − 1/2)·Pb = −(1/2 + Nv(2 − Nv)/(2x))·Qb. This is the first radial equation, written in x with the common factors removed. -/
theorem coulomb_2s_polynomials_satisfy_first_radial_equation (x Nv Pb Qb gv : ℝ) (hx : 0 < x) (hNv : 0 < Nv) (hne : Nv - 1 ≠ 0)
    (ePb : Pb = Nv - x / (Nv - 1)) (eQb : Qb = Nv + 2 - x / (Nv - 1))
    (egv : gv = Nv ^ 2 / 2 - 1) :
    deriv (fun x ↦ Nv - x / (Nv - 1)) x + ((gv - 1) / x - 1 / 2) * Pb = (-(1 / 2 + Nv * (2 - Nv) / (2 * x))) * Qb := by
  subst egv eQb ePb
  have hder : HasDerivAt (fun x ↦ Nv - x / (Nv - 1)) _ x :=
    ((hasDerivAt_id' _).div_const (Nv - 1)).const_sub Nv
  rw [hder.deriv]
  field_simp
  ring

/-- For x > 0, positive Nv ≠ 1 and gv = Nv²/2 − 1, the 2s polynomial factors satisfy dQb/dx + ((gv + 1)/x − 1/2)·Qb = (Nv(2 + Nv)/(2x) − 1/2)·Pb. This is the second radial equation, written in x with the common factors removed. -/
theorem coulomb_2s_polynomials_satisfy_second_radial_equation (x Nv Pb Qb gv : ℝ) (hx : 0 < x) (hNv : 0 < Nv) (hne : Nv - 1 ≠ 0)
    (ePb : Pb = Nv - x / (Nv - 1)) (eQb : Qb = Nv + 2 - x / (Nv - 1))
    (egv : gv = Nv ^ 2 / 2 - 1) :
    deriv (fun x ↦ Nv + 2 - x / (Nv - 1)) x + ((gv + 1) / x - 1 / 2) * Qb = (Nv * (2 + Nv) / (2 * x) - 1 / 2) * Pb := by
  subst egv eQb ePb
  have hder : HasDerivAt (fun x ↦ Nv + 2 - x / (Nv - 1)) _ x :=
    ((hasDerivAt_id' _).div_const (Nv - 1)).const_sub (Nv + 2)
  rw [hder.deriv]
  field_simp
  ring

/-- For positive y and Nv, the polynomial part (2 + Nv)(Nv − y)² + (2 − Nv)(Nv + 2 − y)² of the 2s radial density Gs² + Fs² equals 4[(Nv + 2)(1 − y) + y²]. -/
theorem coulomb_2s_density_polynomial (y Nv : ℝ) (hy : 0 < y) (hNv : 0 < Nv) :
    (2 + Nv) * (Nv - y) ^ 2 + (2 - Nv) * (Nv + 2 - y) ^ 2 = 4 * ((Nv + 2) * (1 - y) + y ^ 2) := by
  ring

end BoundElectronGFactorAlgebraicSteps
